import Mathlib

/-!
# Coalescence of diffusing islands on a surface

Islands one atomic layer high diffuse on a surface and merge in pairs when they touch; no atoms are added or lost. Around one island, the others are treated as a diffusing density that depends on the distance r from its centre. This density is zero at the contact distance a and equals the mean island density Nd at the distance L. D is the diffusion coefficient of the relative motion of two islands.

For the size balance, all islands diffuse equally fast, the capture factor is constant, and at the start there are only single atoms, which count as islands of size one. u is the time since the start divided by the time in which the total island density falls to half. In units of the initial density, the total density is 1/(1 + u) and the density of five-atom islands is u⁴/(1 + u)⁶.
-/

open Real

namespace CoalescenceOfDiffusingIslandsOnA

/-- For the density profile Nd · ln(r/a) / ln(L/a), the inward diffusive flow through a circle of radius r is 2π · D · Nd / ln(L/a), whatever the radius. -/
theorem inward_flow_of_logarithmic_density_profile (r a L D Nd : ℝ) (hr : 0 < r) (ha : 0 < a) (hL : 0 < L) (hD : 0 < D) (hNd : 0 < Nd)
    (hne : log (L / a) ≠ 0) :
    2 * π * r * D * deriv (fun r ↦ Nd * log (r / a) / log (L / a)) r = 2 * π * D * Nd / log (L / a) := by
  have hder : HasDerivAt (fun r ↦ Nd * log (r / a) / log (L / a)) _ r :=
    ((((hasDerivAt_id' _).div_const a).log (by positivity)).const_mul Nd).div_const (log (L / a))
  rw [hder.deriv]
  field_simp

/-- The density u⁴/(1 + u)⁶ of five-atom islands changes at the rate 4u³/(1 + u)⁷ − 2u⁴/(1 + u)⁷. The first term is the gain from mergers of smaller islands, the second the loss from mergers of five-atom islands with any others. -/
theorem five_atom_island_density_rate_eq_gain_sub_loss (u : ℝ) (hu : 0 < u) :
    deriv (fun u ↦ u ^ 4 / (1 + u) ^ 6) u = 4 * u ^ 3 / (1 + u) ^ 7 - 2 * u ^ 4 / (1 + u) ^ 7 := by
  have hder : HasDerivAt (fun u ↦ u ^ 4 / (1 + u) ^ 6) _ u :=
    ((hasDerivAt_id' _).fun_pow 4).fun_div (((hasDerivAt_id' _).const_add 1).fun_pow 6) (by positivity)
  rw [hder.deriv]
  field_simp
  ring

end CoalescenceOfDiffusingIslandsOnA
